import Mathlib

/-!
# Goldhaber width: momentum spread and kinetic energy of a nuclear fragment

A nucleus of a nucleons breaks up suddenly, leaving a fragment of k nucleons. Every set of k nucleons is equally likely, and the fragment momentum is the sum of their previous momenta. In the rest frame of the nucleus the momenta add to zero, and each is uniformly distributed in a Fermi sphere of radius f, so one component has mean square f²/5. The variance of one fragment momentum component is then σ² = (f²/5)·k(a − k)/(a − 1), where σ is the Goldhaber width. The fragment is non-relativistic with mass kM, where M is the mass per nucleon, so its mean kinetic energy is 3σ²/(2kM). For a nucleus of four nucleons, u, v, w and z are their momentum components along one axis, with z = −(u + v + w). The theorems verify algebraic steps of this model.
-/

open Real

namespace GoldhaberWidthMomentumSpreadAndKinetic

/-- For four momentum components with zero sum, the square of the sum of two, averaged over the six pairs, equals k(a − k)/[a(a − 1)] times u² + v² + w² + z², with a = 4 and k = 2. -/
theorem mean_square_momentum_two_of_four_nucleons (u v w z : ℝ) (ez : z = -(u + v + w)) :
    ((u + v) ^ 2 + (u + w) ^ 2 + (u + z) ^ 2 + (v + w) ^ 2 + (v + z) ^ 2 + (w + z) ^ 2) / 6 = 2 * (4 - 2) * (u ^ 2 + v ^ 2 + w ^ 2 + z ^ 2) / (4 * (4 - 1)) := by
  subst ez
  ring

/-- For four momentum components with zero sum, the square of the sum of three, averaged over the four triples, equals k(a − k)/[a(a − 1)] times u² + v² + w² + z², with a = 4 and k = 3. -/
theorem mean_square_momentum_three_of_four_nucleons (u v w z : ℝ) (ez : z = -(u + v + w)) :
    ((u + v + w) ^ 2 + (u + v + z) ^ 2 + (u + w + z) ^ 2 + (v + w + z) ^ 2) / 4 = 3 * (4 - 3) * (u ^ 2 + v ^ 2 + w ^ 2 + z ^ 2) / (4 * (4 - 1)) := by
  subst ez
  ring

/-- When the mean of a momentum components is subtracted from one of them, that component enters with the coefficient 1 − 1/a and each of the other a − 1 with −1/a. The squares of these coefficients add up to (a − 1)/a. -/
theorem sum_of_squared_coefficients_after_subtracting_mean (a : ℝ) (ha : 0 < a) :
    (1 - 1 / a) ^ 2 + (a - 1) / a ^ 2 = (a - 1) / a := by
  field_simp
  ring

/-- Inserting the Goldhaber variance σ² = (f²/5)·k(a − k)/(a − 1) into the mean kinetic energy 3σ²/(2kM) gives 3f²(a − k)/[10M(a − 1)], for positive f, M, a and k with a ≠ 1. -/
theorem mean_kinetic_energy_from_goldhaber_width (f M a k : ℝ) (hf : 0 < f) (hM : 0 < M) (ha : 0 < a) (hk : 0 < k) (hne : a - 1 ≠ 0)
    (hne1 : 10 * M * (a - 1) ≠ 0) :
    3 * (f ^ 2 / 5 * k * (a - k) / (a - 1)) / (2 * k * M) = 3 * f ^ 2 * (a - k) / (10 * M * (a - 1)) := by
  field_simp
  ring

end GoldhaberWidthMomentumSpreadAndKinetic
